import Mathlib

/-!
# Arsenic diffusion through an oxide film of fluctuating thickness

A dose of arsenic lies on the sealed outer surface of an oxide film and diffuses through it into silicon. The diffusivity in the film is constant, lateral fluxes are neglected, and the local film thickness x has a Gaussian distribution with mean b. The symbol u is the diffusivity in the film times the diffusion time, and v is half the variance of the thickness. The directly transmitted part of the arsenic concentration at the interface, which leaves out reflections within the film, is proportional to u^(−1/2) · exp(−x²/(4u)) at local thickness x. The Gaussian weight of this thickness is proportional to exp(−(x − b)²/(4v)). For a flat film, the thickness is b everywhere.
-/

open Real

namespace ArsenicDiffusionThroughAnOxideFilm

/-- The diffusion term x²/(4u) and the thickness-distribution term (x − b)²/(4v) add up to a single quadratic term centred at the thickness u·b/(u + v), plus the term b²/(4(u + v)), which does not depend on x. -/
theorem diffusion_and_thickness_exponents_complete_square (x u v b : ℝ) (hu : 0 < u) (hv : 0 < v) (hb : 0 < b) :
    x ^ 2 / (4 * u) + (x - b) ^ 2 / (4 * v) = (x - u * b / (u + v)) ^ 2 * (u + v) / (4 * u * v) + b ^ 2 / (4 * (u + v)) := by
  field_simp
  ring

/-- For a flat film of thickness b, the logarithm of the directly transmitted interface concentration is −(ln u)/2 − b²/(4u) up to an additive constant. Its derivative with respect to u is (b²/2 − u)/(2u²). -/
theorem deriv_log_direct_concentration_flat_film (u b : ℝ) (hu : 0 < u) (hb : 0 < b) :
    deriv (fun u ↦ (-log u) / 2 - b ^ 2 / (4 * u)) u = (b ^ 2 / 2 - u) / (2 * u ^ 2) := by
  have hder : HasDerivAt (fun u ↦ (-log u) / 2 - b ^ 2 / (4 * u)) _ u :=
    (((hasDerivAt_id' _).log (by positivity)).fun_neg.div_const 2).fun_sub ((hasDerivAt_const _ (b ^ 2)).fun_div ((hasDerivAt_id' _).const_mul 4) (by positivity))
  rw [hder.deriv]
  field_simp
  ring

end ArsenicDiffusionThroughAnOxideFilm
